import Mathlib

/-!
# dV/dt triggering of a thyristor: turn-on voltage and critical ramp rate

A rising anode voltage V drives current into a thyristor's p-base; triggering starts when the emitter junction's bias reaches a turn-on voltage.

First theorem: Vs is this voltage, at which the ideal-diode forward current density κT³·exp(−E_g/kT)·exp(q·Vs/kT) reaches a fixed level J_on. Here x is the temperature T, eg = E_g/q (band gap over elementary charge), kk = k/q (k is Boltzmann's constant) and y = J_on/κ, with κ and E_g independent of temperature.

Second theorem: the current density through the blocking junction is assumed to obey J = d·dV/dt + y + ap·J. Here d is that junction's differential capacitance per area, y is now its uniform leakage current density, and ap is the constant fraction of the anode current reaching the p-base as holes without delay. Jd is the critical current density at which triggering starts.
-/

open Real

namespace DvDtTriggeringOfAThyristor

/-- For positive x, y, eg and kk, the turn-on voltage Vs = eg + kk·x·ln(y/x³) has the derivative −(eg − Vs)/x − 3·kk with respect to the temperature x. -/
theorem turn_on_voltage_temperature_derivative (x y eg kk Vs : ℝ) (hx : 0 < x) (hy : 0 < y) (heg : 0 < eg) (hkk : 0 < kk)
    (eVs : Vs = eg + kk * x * log (y / x ^ 3)) :
    deriv (fun x ↦ eg + kk * x * log (y / x ^ 3)) x = (-(eg - Vs)) / x - 3 * kk := by
  subst eVs
  have hder : HasDerivAt (fun x ↦ eg + kk * x * log (y / x ^ 3)) _ x :=
    (((hasDerivAt_id' _).const_mul kk).fun_mul (((hasDerivAt_const _ y).fun_div ((hasDerivAt_id' _).fun_pow 3) (by positivity)).log (by positivity))).const_add eg
  rw [hder.deriv]
  field_simp
  ring

/-- For positive Jd, d, y and ap, at the ramp rate dV/dt = ((1 − ap)·Jd − y)/d the charging current density d·dV/dt, the leakage y and the anode hole contribution ap·Jd add up to the critical current density Jd. -/
theorem critical_ramp_rate_satisfies_current_balance (Jd d y ap : ℝ) (hJd : 0 < Jd) (hd : 0 < d) (hy : 0 < y) (hap : 0 < ap) :
    d * (((1 - ap) * Jd - y) / d) + y + ap * Jd = Jd := by
  field_simp
  ring

end DvDtTriggeringOfAThyristor
